import Mathlib

/-!
# Core orbital of lithium in a three-function restricted open-shell Hartree–Fock model

Lithium 1s²2p is modelled in atomic units with three orthonormal functions: a 1s core function c, a 2p function holding one α electron, and a virtual s function v. With r the distance from the nucleus and zs the orbital exponent, gc = 2·zs^(3/2)·exp(−zs·r) is the normalised radial part of c, and gv = gc·(3 − 2·zs·r)/√3 is that of v.

In restricted open-shell Hartree–Fock theory both core electrons share one orbital, here c·cos θ + v·sin θ. Write xs = sin²θ and qs = sin 2θ. The exponents are chosen to make the energy stationary at θ = 0. Relative to that point, the energy is a term proportional to xs plus the core–core repulsion term (zs/16)·(xs² − 2·xs·qs/√3 + 2·qs²).
-/

open Real

namespace CoreOrbitalOfLithiumInA

/-- For positive r and zs, the virtual radial function gv equals 2·zs/√3 times the derivative of the 1s core radial function with respect to its exponent zs, at fixed r. -/
theorem virtual_radial_function_eq_scaled_exponent_derivative_of_core (r zs gc gv : ℝ) (hr : 0 < r) (hzs : 0 < zs) (egc : gc = 2 * (√zs) ^ 3 * exp ((-zs) * r))
    (egv : gv = gc * (3 - 2 * zs * r) / √3) :
    gv = 2 * zs / √3 * deriv (fun zs ↦ 2 * (√zs) ^ 3 * exp ((-zs) * r)) zs := by
  subst egv egc
  have hder : HasDerivAt (fun zs ↦ 2 * (√zs) ^ 3 * exp ((-zs) * r)) _ zs :=
    ((((hasDerivAt_id' _).sqrt (by positivity)).fun_pow 3).const_mul 2).fun_mul ((hasDerivAt_id' _).fun_neg.mul_const r).exp
  rw [hder.deriv]
  grind

/-- For all real xs and qs, the bracket xs² − 2·xs·qs/√3 + 2·qs² of the core–core repulsion term equals the sum of squares (xs − qs/√3)² + 5·qs²/3. -/
theorem shared_core_repulsion_bracket_eq_sum_of_squares (xs qs : ℝ) :
    xs ^ 2 - 2 * xs * qs / √3 + 2 * qs ^ 2 = (xs - qs / √3) ^ 2 + 5 * qs ^ 2 / 3 := by
  grind

end CoreOrbitalOfLithiumInA
